import Mathlib

/-!
# Two-state mixing: slope of the lower level and the gap at an avoided crossing

A Hermitian Hamiltonian H acts on two orthonormal diabatic states |1⟩ and |2⟩. With detuning δ = H₁₁ − H₂₂ and gap G = √(δ² + 4|H₁₂|²), its eigenvalues are E± = (H₁₁ + H₂₂)/2 ± G/2, and the weight of |1⟩ in the lower eigenstate is w = (1 − δ/G)/2. These expressions are taken as given.

In the first theorem, a1 and a2 are the diagonal elements H₁₁ and H₂₂, and Vs = |H₁₂| > 0 is the magnitude of the coupling.

In the second, the detuning and a real coupling depend linearly on a real parameter x: δ = ss·x and H₁₂ = Vs + vv·x. Here ss = dδ/dx > 0, vv = dH₁₂/dx, and Vs > 0 is the coupling at the diabatic crossing x = 0.
-/

open Real

namespace TwoStateMixingSlopeOfThe

/-- The derivative of the lower level E₋ with respect to H₁₁, at fixed H₂₂ and fixed nonzero coupling, equals (1 − δ/G)/2, the weight of |1⟩ in the lower state. -/
theorem lower_level_derivative_eq_diabatic_weight (a1 a2 Vs : ℝ) (hVs : 0 < Vs) (hne : √((a1 - a2) ^ 2 + 4 * Vs ^ 2) ≠ 0) :
    deriv (fun a1 ↦ (a1 + a2) / 2 - √((a1 - a2) ^ 2 + 4 * Vs ^ 2) / 2) a1 = (1 - (a1 - a2) / √((a1 - a2) ^ 2 + 4 * Vs ^ 2)) / 2 := by
  have hder : HasDerivAt (fun a1 ↦ (a1 + a2) / 2 - √((a1 - a2) ^ 2 + 4 * Vs ^ 2) / 2) _ a1 :=
    (((hasDerivAt_id' _).add_const a2).div_const 2).fun_sub ((((((hasDerivAt_id' _).sub_const a2).fun_pow 2).add_const (4 * Vs ^ 2)).sqrt (by positivity)).div_const 2)
  rw [hder.deriv]
  ring

/-- For linear detuning and linear coupling, the squared gap is G² = (ss² + 4·vv²)(x − xₘ)² + Gₘ², where xₘ = −4·Vs·vv/(ss² + 4·vv²) and Gₘ² = 4·Vs²/(1 + 4·vv²/ss²). -/
theorem gap_squared_completed_square_for_linear_coupling (x vv Vs ss : ℝ) (hVs : 0 < Vs) (hss : 0 < ss) (hne : ss ^ 2 + 4 * vv ^ 2 ≠ 0)
    (hne1 : 1 + 4 * vv ^ 2 / ss ^ 2 ≠ 0) :
    ss ^ 2 * x ^ 2 + 4 * (Vs + vv * x) ^ 2 = (ss ^ 2 + 4 * vv ^ 2) * (x + 4 * Vs * vv / (ss ^ 2 + 4 * vv ^ 2)) ^ 2 + 4 * Vs ^ 2 / (1 + 4 * vv ^ 2 / ss ^ 2) := by
  field_simp
  ring

end TwoStateMixingSlopeOfThe
